import Mathlib

/-!
# High-frequency polarisation factor of a sphere in a liquid

A solid, uniform sphere without net charge, permanent polarisation or surface conduction is held at rest in a uniform liquid. Both materials are isotropic and linear, with real permittivities and conductivities that do not depend on frequency. A spatially uniform, quasi-static electric field, alternating at a single frequency, is applied and induces a dipole in the sphere. The complex amplitude of this dipole is proportional to a polarisation factor K, which depends on the frequency and on the permittivities and conductivities of both materials.

The symbol e1 is the relative permittivity of the sphere and e2 that of the liquid, both positive. The symbol ki is the limit of K at high frequency, where only the permittivities matter: ki = (e1 − e2)/(e1 + 2·e2). The theorems are algebraic identities for ki.
-/

open Real

namespace HighFrequencyPolarisationFactorOfA

/-- The high-frequency polarisation factor lies above −1/2 by 3·e1/(2·(e1 + 2·e2)), where e1 is the relative permittivity of the sphere and e2 that of the liquid. -/
theorem high_frequency_factor_add_half (e1 e2 ki : ℝ) (he1 : 0 < e1) (he2 : 0 < e2) (eki : ki = (e1 - e2) / (e1 + 2 * e2)) :
    ki + 1 / 2 = 3 * e1 / (2 * (e1 + 2 * e2)) := by
  subst eki
  field_simp
  ring

/-- The high-frequency polarisation factor lies below 1 by 3·e2/(e1 + 2·e2), where e1 is the relative permittivity of the sphere and e2 that of the liquid. -/
theorem one_sub_high_frequency_factor (e1 e2 ki : ℝ) (he1 : 0 < e1) (he2 : 0 < e2) (eki : ki = (e1 - e2) / (e1 + 2 * e2)) :
    1 - ki = 3 * e2 / (e1 + 2 * e2) := by
  subst eki
  field_simp
  ring

end HighFrequencyPolarisationFactorOfA
